import Mathlib

/-!
# Trap occupancy and band free energy in a mesoporous SnO₂ film

Electrons in a mesoporous SnO₂ film are either free in the conduction band or trapped in localised gap states. The free electrons are non-degenerate, the traps are in equilibrium with the band, and trap degeneracy factors are set to 1. The density of free electrons is n, and Nb is the effective density of states of the conduction band. In trap_occupancy_deriv_density, n1 is the free-electron density at which the trap level is half filled, Nb·exp((Eₜ − E_c)/kT), with Eₜ the trap energy and E_c the band edge. In trap_occupancy_deriv_fermi_level, n1 is instead the trap energy Eₜ itself, taken as positive, En is the quasi-Fermi level of the electrons, and kk is the thermal energy kT.
-/

open Real

namespace TrapOccupancyAndBandFreeEnergy

/-- The derivative of the trap occupancy n/(n + n1) with respect to the free-electron density n is n1/(n + n1)². -/
theorem trap_occupancy_deriv_density (n n1 : ℝ) (hn : 0 < n) (hn1 : 0 < n1) :
    deriv (fun n ↦ n / (n + n1)) n = n1 / (n + n1) ^ 2 := by
  have hder : HasDerivAt (fun n ↦ n / (n + n1)) _ n :=
    (hasDerivAt_id' _).fun_div ((hasDerivAt_id' _).add_const n1) (by positivity)
  rw [hder.deriv]
  ring

/-- The free-energy density of the free electrons, measured from the band edge and divided by kT, is n(ln(n/Nb) − 1). Its derivative with respect to their density n is ln(n/Nb). -/
theorem band_free_energy_deriv_density (n Nb : ℝ) (hn : 0 < n) (hNb : 0 < Nb) :
    deriv (fun n ↦ n * (log (n / Nb) - 1)) n = log (n / Nb) := by
  have hder : HasDerivAt (fun n ↦ n * (log (n / Nb) - 1)) _ n :=
    (hasDerivAt_id' _).fun_mul ((((hasDerivAt_id' _).div_const Nb).log (by positivity)).sub_const 1)
  rw [hder.deriv]
  field_simp
  ring

/-- The derivative of the Fermi occupancy f of a trap with respect to the quasi-Fermi level is f(1 − f)/kT. -/
theorem trap_occupancy_deriv_fermi_level (n1 kk En : ℝ) (hn1 : 0 < n1) (hkk : 0 < kk) :
    deriv (fun En ↦ 1 / (1 + exp ((n1 - En) / kk))) En = 1 / (1 + exp ((n1 - En) / kk)) * (1 - 1 / (1 + exp ((n1 - En) / kk))) / kk := by
  have hder : HasDerivAt (fun En ↦ 1 / (1 + exp ((n1 - En) / kk))) _ En :=
    (hasDerivAt_const _ 1).fun_div ((((hasDerivAt_id' _).const_sub n1).div_const kk).exp.const_add 1) (by positivity)
  rw [hder.deriv]
  field_simp
  ring

end TrapOccupancyAndBandFreeEnergy
